import Mathlib

/-!
# Enhancement of W(CO)₆ vapour in a carrier gas: lattice sites and virial coefficients

Solid W(CO)₆ (species 1), incompressible with molar volume vv, is in equilibrium with its vapour in an insoluble carrier gas (species 2) at temperature T and pressure P.

In a lattice gas of independent sites, each empty or singly occupied, u1 and u2 are the statistical weights of a site holding species 1 or 2 relative to an empty site. The site partition function is ξ = 1 + u1 + u2, and densone is the occupied fraction (molar site volume times molar density).

In the virial description, n1 and n2 are the amounts in the gas, n = n1 + n2, and C11, C12, C22 are the second virial coefficients B₁₁, B₁₂, B₂₂. The mixture's coefficient is Bmix = (n1²·C11 + 2·n1·n2·C12 + n2²·C22)/n². To leading order the residual Gibbs energy is n·Bmix·P, so ∂(n·Bmix)/∂n1 times P/RT is the logarithm of the vapour's fugacity coefficient.
-/

open Real

namespace EnhancementOfWCoVapourIn

/-- For independent single sites with occupied fraction densone = u1·∂(ln ξ)/∂u1 + u2·∂(ln ξ)/∂u2, the site partition function ξ = 1 + u1 + u2 equals 1/(1 − densone), the reciprocal of the empty fraction. -/
theorem single_site_partition_function_eq_inverse_empty_fraction (u1 u2 densone : ℝ) (hu1 : 0 < u1) (hu2 : 0 < u2) (hne : 1 - densone ≠ 0)
    (edensone : densone = u1 * deriv (fun u1 ↦ log (1 + u1 + u2)) u1 + u2 * deriv (fun u2 ↦ log (1 + u1 + u2)) u2) :
    1 / (1 - densone) = 1 + u1 + u2 := by
  subst edensone
  have hder1 : HasDerivAt (fun u1 ↦ log (1 + u1 + u2)) _ u1 :=
    (((hasDerivAt_id' _).const_add 1).add_const u2).log (by positivity)
  have hder2 : HasDerivAt (fun u2 ↦ log (1 + u1 + u2)) _ u2 :=
    ((hasDerivAt_id' _).const_add (1 + u1)).log (by positivity)
  rw [hder1.deriv, hder2.deriv]
  field_simp
  ring

/-- The derivative of n·Bmix with respect to n1 at fixed n2 is 2·y₁·C11 + 2·y₂·C12 − Bmix, where y₁ = n1/n and y₂ = n2/n are the mole fractions. -/
theorem partial_molar_second_virial_coefficient (n1 n2 C11 C12 C22 Bmix : ℝ) (hn1 : 0 < n1) (hn2 : 0 < n2)
    (eBmix : Bmix = (n1 ^ 2 * C11 + 2 * n1 * n2 * C12 + n2 ^ 2 * C22) / (n1 + n2) ^ 2) :
    deriv (fun n1 ↦ (n1 + n2) * ((n1 ^ 2 * C11 + 2 * n1 * n2 * C12 + n2 ^ 2 * C22) / (n1 + n2) ^ 2)) n1 = 2 * n1 * C11 / (n1 + n2) + 2 * n2 * C12 / (n1 + n2) - Bmix := by
  subst eBmix
  have hder : HasDerivAt (fun n1 ↦ (n1 + n2) * ((n1 ^ 2 * C11 + 2 * n1 * n2 * C12 + n2 ^ 2 * C22) / (n1 + n2) ^ 2)) _ n1 :=
    ((hasDerivAt_id' _).add_const n2).fun_mul ((((((hasDerivAt_id' _).fun_pow 2).mul_const C11).fun_add ((((hasDerivAt_id' _).const_mul 2).mul_const n2).mul_const C12)).add_const (n2 ^ 2 * C22)).fun_div (((hasDerivAt_id' _).add_const n2).fun_pow 2) (by positivity))
  rw [hder.deriv]
  field_simp
  ring

/-- At infinite dilution of the vapour (n1 = 0), the molar volume of the solid minus ∂(n·Bmix)/∂n1 equals vv − 2·C12 + C22, independent of C11. -/
theorem solid_volume_minus_partial_molar_virial_at_infinite_dilution (n2 vv C11 C12 C22 : ℝ) (hn2 : 0 < n2) (hvv : 0 < vv) (hne : (0 + n2) ^ 2 ≠ 0) :
    vv - deriv (fun n1 ↦ (n1 + n2) * ((n1 ^ 2 * C11 + 2 * n1 * n2 * C12 + n2 ^ 2 * C22) / (n1 + n2) ^ 2)) 0 = vv - 2 * C12 + C22 := by
  have hder : HasDerivAt (fun n1 ↦ (n1 + n2) * ((n1 ^ 2 * C11 + 2 * n1 * n2 * C12 + n2 ^ 2 * C22) / (n1 + n2) ^ 2)) _ 0 :=
    ((hasDerivAt_id' _).add_const n2).fun_mul ((((((hasDerivAt_id' _).fun_pow 2).mul_const C11).fun_add ((((hasDerivAt_id' _).const_mul 2).mul_const n2).mul_const C12)).add_const (n2 ^ 2 * C22)).fun_div (((hasDerivAt_id' _).add_const n2).fun_pow 2) (by positivity))
  rw [hder.deriv]
  field_simp
  ring

end EnhancementOfWCoVapourIn
